import Mathlib

/-!
# Isotope exchange AA + BB ⇌ 2 AB: mass identities and rotational terms

Isotope exchange AA + BB ⇌ 2 AB, such as H₂ + D₂ ⇌ 2 HD, is modelled by an ideal gas of rigid rotors and harmonic oscillators sharing one bond length r₀ and one force constant. The nuclear masses are ma and mb, so AA, BB and AB have reduced masses μ = ma/2, mb/2 and ma·mb/(ma+mb). The variable t = ħ²/(2μr₀²k_BT) is the rotational temperature divided by the temperature T; x and y are its values for AA and BB. The sums of (2J+1)·exp(−tJ(J+1)) over even and odd rotational quantum numbers J equal exp(t/4)·(2/√t)·Σₙφ(2√t(n+α)), with n ≥ 0, φ(s) = s·exp(−s²) and α = 1/4 and 3/4 respectively. The variable gam is the angle between two bond directions. For gam < π, the rotor's imaginary-time kernel has the leading small-t form W₀(gam)·exp(−gam²/(4t))/(4πt).
-/

open Real

namespace IsotopeExchangeAaBbAbMass

/-- The squared reduced mass of AB, divided by the product of the reduced masses of AA and BB, equals 4·ma·mb/(ma + mb)². -/
theorem reduced_mass_ratio (ma mb : ℝ) (hma : 0 < ma) (hmb : 0 < mb) :
    (ma * mb / (ma + mb)) ^ 2 / (ma / 2 * (mb / 2)) = 4 * ma * mb / (ma + mb) ^ 2 := by
  field_simp
  ring

/-- The mass factor g = (ma + mb)²/(4·ma·mb) equals 1/(1 − δ²), where δ = (mb − ma)/(mb + ma) is the relative mass difference. -/
theorem mass_factor_from_relative_mass_difference (ma mb : ℝ) (hma : 0 < ma) (hmb : 0 < mb) (hne : 1 - ((mb - ma) / (mb + ma)) ^ 2 ≠ 0) :
    (ma + mb) ^ 2 / (4 * ma * mb) = 1 / (1 - ((mb - ma) / (mb + ma)) ^ 2) := by
  grind

/-- Twice the inverse reduced mass of AB equals the sum of the inverse reduced masses of AA and BB. -/
theorem inverse_reduced_mass_balance (ma mb : ℝ) (hma : 0 < ma) (hmb : 0 < mb) :
    2 / (ma * mb / (ma + mb)) = 1 / (ma / 2) + 1 / (mb / 2) := by
  field_simp
  ring

/-- The first three Euler–Maclaurin terms of the even-J or odd-J rotational sum, with their numerical coefficients inserted and the factor exp(t/4) left out, add up to (1 + t/12 + 7t²/480)/(2t). -/
theorem rotational_sum_euler_maclaurin_terms_simplify (t : ℝ) (ht : 0 < t) :
    2 / √t * (1 / (4 * √t) + 1 / 48 * (2 * √t) / 2 + 7 / 3840 * 6 * (2 * √t) ^ 3 / 24) = (1 + t / 12 + 7 * t ^ 2 / 480) / (2 * t) := by
  grind

/-- With the value of t for AB taken as the mean of x and y, the change of t² in the reaction, 2·((x + y)/2)² − x² − y², equals −(x − y)²/2. -/
theorem reaction_change_of_squared_rotational_parameter (x y : ℝ) (hx : 0 < x) (hy : 0 < y) :
    2 * ((x + y) / 2) ^ 2 - x ^ 2 - y ^ 2 = (-(x - y) ^ 2) / 2 := by
  ring

/-- For 0 < gam < π, the amplitude W₀ = √(gam/sin gam) satisfies the leading-order transport equation gam·W₀′ = (1 − gam·cot gam)·W₀/2, where the prime is the derivative with respect to gam. -/
theorem leading_rotor_amplitude_solves_transport_equation (gam : ℝ) (hgam : 0 < gam) (hne : sin gam ≠ 0) :
    gam * deriv (fun gam ↦ √(gam / sin gam)) gam = (1 - gam * cos gam / sin gam) / 2 * √(gam / sin gam) := by
  have hder : HasDerivAt (fun gam ↦ √(gam / sin gam)) _ gam :=
    ((hasDerivAt_id' _).fun_div (hasDerivAt_id' _).sin hne).sqrt (by positivity)
  rw [hder.deriv]
  grind

end IsotopeExchangeAaBbAbMass
